import Mathlib

/-!
# Marker position in a compound layer growing between two pure elements

A planar layer of a line compound, such as Cu₆Sn₅, grows by diffusion between pure A and B. Inert markers from the original contact follow the lattice. Local equilibrium holds; vacancy wind is neglected.

The compound's mole fractions of A and B are nas = 1/(1+w) and nbs = w/(1+w), so w = nbs/nas. Da, Db are the tracer diffusivities, Dms = nas·Db + nbs·Da, and Ls is the thickness at time t. The Gibbs energy of formation per mole of atoms is −gg·RT.

With equal atom densities in all phases, l1, lK, l2 are the values of λ = x/√t at the A interface, markers and B interface, x running from the original contact toward B. Their expressions are taken as premises. q is the interdiffusion coefficient times dn/dλ (n: local mole fraction of B), constant across the layer in the line-compound limit.
-/

open Real

namespace MarkerPositionInACompoundLayer

/-- The time derivative of the parabolic thickness Ls = √(2·gg·Dms·t/(nas·nbs)) equals gg·Db/(nbs·Ls) + gg·Da/(nas·Ls), the sum of the growth rates on the A side and the B side of the markers. -/
theorem parabolic_thickness_rate_eq_sum_of_side_rates (w Da Db gg t nas nbs Dms Ls : ℝ) (hw : 0 < w) (hDa : 0 < Da) (hDb : 0 < Db)
    (hgg : 0 < gg) (ht : 0 < t) (enas : nas = 1 / (1 + w)) (enbs : nbs = w / (1 + w))
    (eDms : Dms = nas * Db + nbs * Da) (eLs : Ls = √(2 * gg * Dms * t / (nas * nbs))) :
    deriv (fun t ↦ √(2 * gg * (1 / (1 + w) * Db + w / (1 + w) * Da) * t / (1 / (1 + w) * (w / (1 + w))))) t = gg * Db / (nbs * Ls) + gg * Da / (nas * Ls) := by
  subst eLs eDms enbs enas
  have hder : HasDerivAt (fun t ↦ √(2 * gg * (1 / (1 + w) * Db + w / (1 + w) * Da) * t / (1 / (1 + w) * (w / (1 + w))))) _ t :=
    (((hasDerivAt_id' _).const_mul (2 * gg * (1 / (1 + w) * Db + w / (1 + w) * Da))).div_const (1 / (1 + w) * (w / (1 + w)))).sqrt (by positivity)
  rw [hder.deriv]
  field_simp

/-- With the interfaces at l1 = −2q/nbs and l2 = 2q/nas, the layer thickness divided by √t is 2q/(nas·nbs). -/
theorem scaled_layer_thickness (w q nbs l1 nas l2 : ℝ) (hw : 0 < w) (hq : 0 < q) (enbs : nbs = w / (1 + w))
    (el1 : l1 = (-2) * q / nbs) (enas : nas = 1 / (1 + w)) (el2 : l2 = 2 * q / nas) :
    l2 - l1 = 2 * q / (nas * nbs) := by
  subst el2 enas el1 enbs
  field_simp
  ring

/-- For the given positions of the markers and the two interfaces, the signed shift of the markers from the original contact toward B, divided by the layer thickness, is nas·nbs·(Db − Da)/Dms. -/
theorem marker_shift_over_layer_thickness (w Da Db q nas nbs Dms l1 l2 lK : ℝ) (hw : 0 < w) (hDa : 0 < Da) (hDb : 0 < Db)
    (hq : 0 < q) (hne : l2 - l1 ≠ 0) (enas : nas = 1 / (1 + w)) (enbs : nbs = w / (1 + w))
    (eDms : Dms = nas * Db + nbs * Da) (el1 : l1 = (-2) * q / nbs) (el2 : l2 = 2 * q / nas)
    (elK : lK = 2 * q * (Db - Da) / Dms) :
    lK / (l2 - l1) = nas * nbs * (Db - Da) / Dms := by
  subst elK el2 el1 eDms enbs enas
  grind

/-- The expression nas·(nas·M_BB − nbs·M_AB)/(nbs·(nbs·M_AA − nas·M_AB)) for the ratio of A-side to B-side thickness reduces to nas·Db/(nbs·Da) when the transport coefficients, up to a common factor, are M_AA = nas·Da, M_BB = nbs·Db and M_AB = 0. -/
theorem thickness_ratio_for_diagonal_transport_coefficients (w Da Db nas nbs : ℝ) (hw : 0 < w) (hDa : 0 < Da) (hDb : 0 < Db)
    (hne : w / (1 + w) * (w / (1 + w) * (nas * Da) - 1 / (1 + w) * 0) ≠ 0)
    (enas : nas = 1 / (1 + w)) (enbs : nbs = w / (1 + w)) :
    1 / (1 + w) * (1 / (1 + w) * (nbs * Db) - w / (1 + w) * 0) / (w / (1 + w) * (w / (1 + w) * (nas * Da) - 1 / (1 + w) * 0)) = nas * Db / (nbs * Da) := by
  subst enbs enas
  field_simp
  ring

end MarkerPositionInACompoundLayer
